import Mathlib

/-!
# Total and reduced mass in the Stark shift of a quantum well

An electron and a hole sit in a quantum well with infinite barriers, crossed by a weak uniform electric field. Each has one parabolic band, and their mutual attraction is left out. To second order in the field, each carrier's level is lowered in proportion to its own mass, so the red shift of the ground interband transition is proportional to the total mass a + b. Treating the pair as a single particle would wrongly put the reduced mass a * b / (a + b) in its place. The theorems are algebraic relations between these masses. Here a is the mass of the electron and b the mass of the hole, both along the field direction and both positive.
-/

open Real

namespace TotalAndReducedMassInThe

/-- The electron mass minus the reduced mass of the electron–hole pair equals the square of the electron mass divided by the total mass. -/
theorem electron_mass_sub_reduced_mass (a b : ℝ) (ha : 0 < a) (hb : 0 < b) :
    a - a * b / (a + b) = a ^ 2 / (a + b) := by
  field_simp
  ring

/-- The ratio of the total mass to the reduced mass of the electron–hole pair equals 4 plus the squared difference of the two masses divided by their product. -/
theorem total_mass_div_reduced_mass (a b : ℝ) (ha : 0 < a) (hb : 0 < b) :
    (a + b) / (a * b / (a + b)) = 4 + (a - b) ^ 2 / (a * b) := by
  field_simp
  ring

end TotalAndReducedMassInThe
